import Mathlib

/-!
# Purging a pod with reversible wall adsorption

A well-mixed pod of gas volume V and wall area A is purged at constant volume flow Q. A trace species adsorbs reversibly on the wall, with areal density K times the gas concentration at equilibrium; K is a length. The gas concentration is C0 at the start and, at time t, Cg for clean purge gas or Ci for purge gas with constant concentration Cin of the species. For Cg and Ci, wall and gas are in equilibrium at every moment.

For exchange at a finite rate, kd is the desorption rate constant, b = K·A/V, and t0 = V/Q is the time constant without adsorption. With clean purge gas, the two time constants of the decay are the roots T of the polynomial p(T) = T² − (t0·(1 + b) + 1/kd)·T + t0/kd. Here t0·(1 + b) is the time constant for fast exchange.
-/

open Real

namespace PurgingAPodWithReversibleWall

/-- The concentration Cg = C0·exp(−Q·t/(V + K·A)), with areal density K·Cg on the wall, satisfies the molecule balance for clean purge gas: the rates of change of the amounts in the gas and on the wall add up to −Q·Cg. -/
theorem exponential_decay_satisfies_clean_purge_balance (t C0 V A K Q Cg : ℝ) (ht : 0 < t) (hC0 : 0 < C0) (hV : 0 < V) (hA : 0 < A) (hK : 0 < K)
    (hQ : 0 < Q) (eCg : Cg = C0 * exp ((-Q) * t / (V + K * A))) :
    V * deriv (fun t ↦ C0 * exp ((-Q) * t / (V + K * A))) t + A * deriv (fun t ↦ K * (C0 * exp ((-Q) * t / (V + K * A)))) t = (-Q) * Cg := by
  subst eCg
  have hder1 : HasDerivAt (fun t ↦ C0 * exp ((-Q) * t / (V + K * A))) _ t :=
    (((hasDerivAt_id' _).const_mul (-Q)).div_const (V + K * A)).exp.const_mul C0
  have hder2 : HasDerivAt (fun t ↦ K * (C0 * exp ((-Q) * t / (V + K * A)))) _ t :=
    ((((hasDerivAt_id' _).const_mul (-Q)).div_const (V + K * A)).exp.const_mul C0).const_mul K
  rw [hder1.deriv, hder2.deriv]
  field_simp
  ring

/-- The concentration Ci = Cin + (C0 − Cin)·exp(−Q·t/(V + K·A)) satisfies the balance for purge gas that contains the species: V + K·A times its time derivative equals Q·(Cin − Ci). -/
theorem exponential_approach_satisfies_balance_with_species_in_inlet (t C0 Cin V A K Q Ci : ℝ) (ht : 0 < t) (hC0 : 0 < C0) (hCin : 0 < Cin) (hV : 0 < V)
    (hA : 0 < A) (hK : 0 < K) (hQ : 0 < Q)
    (eCi : Ci = Cin + (C0 - Cin) * exp ((-Q) * t / (V + K * A))) :
    (V + K * A) * deriv (fun t ↦ Cin + (C0 - Cin) * exp ((-Q) * t / (V + K * A))) t = Q * (Cin - Ci) := by
  subst eCi
  have hder : HasDerivAt (fun t ↦ Cin + (C0 - Cin) * exp ((-Q) * t / (V + K * A))) _ t :=
    ((((hasDerivAt_id' _).const_mul (-Q)).div_const (V + K * A)).exp.const_mul (C0 - Cin)).const_add Cin
  rw [hder.deriv]
  field_simp
  ring

/-- At the time constant without adsorption, T = t0, the polynomial p has the value −b·t0². -/
theorem time_constant_polynomial_at_time_constant_without_adsorption (kd b t0 : ℝ) (hkd : 0 < kd) (hb : 0 < b) (ht0 : 0 < t0) :
    t0 ^ 2 - (t0 * (1 + b) + 1 / kd) * t0 + t0 / kd = (-b) * t0 ^ 2 := by
  ring

/-- At the time constant for fast exchange, T = t0·(1 + b), the polynomial p has the value −b·t0/kd. -/
theorem time_constant_polynomial_at_fast_exchange_time_constant (kd b t0 : ℝ) (hkd : 0 < kd) (hb : 0 < b) (ht0 : 0 < t0) :
    (t0 * (1 + b)) ^ 2 - (t0 * (1 + b) + 1 / kd) * (t0 * (1 + b)) + t0 / kd = (-b) * t0 / kd := by
  ring

/-- At the desorption time, T = 1/kd, the polynomial p has the value −b·t0/kd. -/
theorem time_constant_polynomial_at_desorption_time (kd b t0 : ℝ) (hkd : 0 < kd) (hb : 0 < b) (ht0 : 0 < t0) :
    (1 / kd) ^ 2 - (t0 * (1 + b) + 1 / kd) * (1 / kd) + t0 / kd = (-b) * t0 / kd := by
  ring

end PurgingAPodWithReversibleWall
